import Mathlib

/-!
# Stopped ions at the interface between a film and a substrate

Ions move forward through a tungsten film of thickness d into silicon, slow continuously, and stop at the cut-off energy q, the same in both layers. At energy E the energy loss per unit depth is a + bE in the film. In the substrate it is either the constant s or s + yE. All parameters are positive. En is an ion's entry energy at the surface. The variable x is the depth below the surface for ions in the film, and the distance below the interface for ions stopping in the substrate. Each resting depth belongs to one entry energy E₀. The concentration of stopped ions is the depth derivative of the number of ions per unit area entering with energies below E₀, that is, the entry spectral density times dE₀/dx.
-/

open Real

namespace StoppedIonsAtTheInterfaceBetween

/-- The energy E(x) = ((a + b·En)·exp(−bx) − a)/b of an ion at depth x in the film satisfies the slowing law dE/dx = −(a + bE). -/
theorem film_energy_satisfies_slowing_law (x En a b : ℝ) (hx : 0 < x) (hEn : 0 < En) (ha : 0 < a) (hb : 0 < b) :
    deriv (fun x ↦ ((a + b * En) * exp ((-b) * x) - a) / b) x = -(a + b * (((a + b * En) * exp ((-b) * x) - a) / b)) := by
  have hder : HasDerivAt (fun x ↦ ((a + b * En) * exp ((-b) * x) - a) / b) _ x :=
    ((((hasDerivAt_id' _).const_mul (-b)).exp.const_mul (a + b * En)).sub_const a).div_const b
  rw [hder.deriv]
  field_simp
  ring

/-- For constant substrate stopping power s and the particular cumulative entry count E₀ + E₀² (spectral density 1 + 2E₀), the stopped concentrations N₁ on the film side and N₂ on the substrate side of the interface satisfy s·N₁ = (a + bq)·N₂. -/
theorem interface_step_for_a_linear_entry_spectrum (a b s d q : ℝ) (ha : 0 < a) (hb : 0 < b) (hs : 0 < s) (hd : 0 < d) (hq : 0 < q) :
    s * deriv (fun x ↦ ((a + b * q) * exp (b * x) - a) / b + (((a + b * q) * exp (b * x) - a) / b) ^ 2) d = (a + b * q) * deriv (fun x ↦ ((a + b * (q + s * x)) * exp (b * d) - a) / b + (((a + b * (q + s * x)) * exp (b * d) - a) / b) ^ 2) 0 := by
  have hder1 : HasDerivAt (fun x ↦ ((a + b * q) * exp (b * x) - a) / b + (((a + b * q) * exp (b * x) - a) / b) ^ 2) _ d :=
    (((((hasDerivAt_id' _).const_mul b).exp.const_mul (a + b * q)).sub_const a).div_const b).fun_add ((((((hasDerivAt_id' _).const_mul b).exp.const_mul (a + b * q)).sub_const a).div_const b).fun_pow 2)
  have hder2 : HasDerivAt (fun x ↦ ((a + b * (q + s * x)) * exp (b * d) - a) / b + (((a + b * (q + s * x)) * exp (b * d) - a) / b) ^ 2) _ 0 :=
    ((((((((hasDerivAt_id' _).const_mul s).const_add q).const_mul b).const_add a).mul_const (exp (b * d))).sub_const a).div_const b).fun_add (((((((((hasDerivAt_id' _).const_mul s).const_add q).const_mul b).const_add a).mul_const (exp (b * d))).sub_const a).div_const b).fun_pow 2)
  rw [hder1.deriv, hder2.deriv]
  ring

/-- For substrate stopping power s + yE, the entry energy of the ion that stops a distance x below the interface has the derivative exp(bd)·(s + yq)·exp(yx) with respect to x. -/
theorem entry_energy_derivative_for_linear_substrate_stopping (x a b s d q y : ℝ) (hx : 0 < x) (ha : 0 < a) (hb : 0 < b) (hs : 0 < s) (hd : 0 < d)
    (hq : 0 < q) (hy : 0 < y) :
    deriv (fun x ↦ ((a + b * ((s + y * q) * exp (y * x) - s) / y) * exp (b * d) - a) / b) x = exp (b * d) * (s + y * q) * exp (y * x) := by
  have hder : HasDerivAt (fun x ↦ ((a + b * ((s + y * q) * exp (y * x) - s) / y) * exp (b * d) - a) / b) _ x :=
    (((((((((hasDerivAt_id' _).const_mul y).exp.const_mul (s + y * q)).sub_const s).const_mul b).div_const y).const_add a).mul_const (exp (b * d))).sub_const a).div_const b
  rw [hder.deriv]
  field_simp

end StoppedIonsAtTheInterfaceBetween
